import Mathlib

/-!
# Carrier generation through interface traps

A trap at a semiconductor interface holds zero or one electron and exchanges carriers with both bands. Its capture coefficient c is the same for electrons and holes, and all rates are divided by c. The surface densities of electrons and holes are n and p. The electron and hole emission coefficients divided by c are n1 and p1, and fs is the steady-state probability that the trap holds an electron.

For the temperature dependence, the interface is fully depleted and the generation current density J is proportional to T³ exp(−g/(2kT)), where T is the temperature, k the Boltzmann constant and g the temperature-independent band gap. The symbol t stands for the thermal energy kT, so that ln J is 3 ln t − g/(2t) up to a constant. The activation energy is kT² d(ln J)/dT, which equals t² d(ln J)/dt.
-/

open Real

namespace CarrierGenerationThroughInterfaceTraps

/-- At the occupancy fs, the trap's net rate of electron capture equals its net rate of hole capture. -/
theorem net_electron_capture_eq_net_hole_capture (n p n1 p1 fs : ℝ) (hn : 0 < n) (hp : 0 < p) (hn1 : 0 < n1) (hp1 : 0 < p1)
    (efs : fs = (n + p1) / (n + p + n1 + p1)) :
    n * (1 - fs) - n1 * fs = p * fs - p1 * (1 - fs) := by
  subst efs
  field_simp
  ring

/-- At the occupancy fs, the trap's net rate of electron emission, divided by c, is n1 p1 − n p over the sum n + p + n1 + p1. -/
theorem net_electron_emission_at_steady_occupancy (n p n1 p1 fs : ℝ) (hn : 0 < n) (hp : 0 < p) (hn1 : 0 < n1) (hp1 : 0 < p1)
    (efs : fs = (n + p1) / (n + p + n1 + p1)) :
    n1 * fs - n * (1 - fs) = (n1 * p1 - n * p) / (n + p + n1 + p1) := by
  subst efs
  field_simp
  ring

/-- The activation energy of the generation current is half the band gap plus 3kT. -/
theorem activation_energy_eq_half_gap_add_three_kt (t g : ℝ) (ht : 0 < t) (hg : 0 < g) :
    t ^ 2 * deriv (fun t ↦ 3 * log t - g / (2 * t)) t = g / 2 + 3 * t := by
  have hder : HasDerivAt (fun t ↦ 3 * log t - g / (2 * t)) _ t :=
    (((hasDerivAt_id' _).log (by positivity)).const_mul 3).fun_sub ((hasDerivAt_const _ g).fun_div ((hasDerivAt_id' _).const_mul 2) (by positivity))
  rw [hder.deriv]
  field_simp
  ring

end CarrierGenerationThroughInterfaceTraps
